import Mathlib

/-!
# Algebraic steps in the bound on the condensate number of hard-core lattice bosons

There are ns hard-core bosons on Ms lattice sites, at most one per site. The condensate number N₀ is the largest occupation N(φ) of any normalised mode φ. With xs = Σⱼ|φⱼ|²⟨nⱼ⟩, the mode-weighted mean of the site occupations nⱼ, Cauchy–Schwarz gives N(φ) ≤ (Ms−ns+1)·xs and N(φ) ≤ ns − (ns−1)·xs, hence N₀ ≤ ns(Ms−ns+1)/Ms. The filling is nu = ns/Ms. In a mixture of two particle numbers, na has probability pw and nb has probability 1 − pw. When each site is mapped to a spin ½, a state with total spin st and z-component mz = ns − Ms/2 has uniform-mode occupation [st(st+1) − mz(mz−1)]/Ms. The two estimates and this spin formula are taken as premises. The theorems verify algebraic steps, with all variables positive real numbers.
-/

open Real

namespace AlgebraicStepsInTheBoundOn

/-- The two upper estimates of a mode's occupation, (Ms − ns + 1)·xs and ns − (ns − 1)·xs, multiplied by ns − 1 and Ms − ns + 1 respectively, add up to ns(Ms − ns + 1), which does not contain xs. -/
theorem weighted_sum_of_estimates_eliminates_site_occupation (ns Ms xs : ℝ) (hns : 0 < ns) (hMs : 0 < Ms) (hxs : 0 < xs) :
    (ns - 1) * (Ms - ns + 1) * xs + (Ms - ns + 1) * (ns - (ns - 1) * xs) = ns * (Ms - ns + 1) := by
  ring

/-- The average of n(Ms − n + 1) over the particle numbers n = na and n = nb, with weights pw and 1 − pw, equals its value at the mean particle number minus the variance pw(1 − pw)(na − nb)². -/
theorem two_sector_average_eq_value_at_mean_sub_variance (Ms na nb pw : ℝ) (hMs : 0 < Ms) (hna : 0 < na) (hnb : 0 < nb) (hpw : 0 < pw) :
    pw * na * (Ms - na + 1) + (1 - pw) * nb * (Ms - nb + 1) = (pw * na + (1 - pw) * nb) * (Ms - (pw * na + (1 - pw) * nb) + 1) - pw * (1 - pw) * (na - nb) ^ 2 := by
  ring

/-- The bound per particle, (Ms − ns + 1)/Ms, with ns written as nu·Ms, equals 1 − nu + 1/Ms. -/
theorem condensate_fraction_bound_in_terms_of_filling (Ms nu : ℝ) (hMs : 0 < Ms) (hnu : 0 < nu) :
    (Ms - nu * Ms + 1) / Ms = 1 - nu + 1 / Ms := by
  field_simp

/-- The particle number ns minus the condensate bound ns(Ms − ns + 1)/Ms equals ns(ns − 1)/Ms. -/
theorem particle_number_sub_condensate_bound (ns Ms : ℝ) (hns : 0 < ns) (hMs : 0 < Ms) :
    ns - ns * (Ms - ns + 1) / Ms = ns * (ns - 1) / Ms := by
  field_simp
  ring

/-- For positive st and mz, the expression st(st + 1) − mz(mz − 1), which is Ms times the uniform-mode occupation, factorises as (st + mz)(st − mz + 1). -/
theorem uniform_mode_spin_expression_factorises (st mz : ℝ) (hst : 0 < st) (hmz : 0 < mz) :
    st * (st + 1) - mz * (mz - 1) = (st + mz) * (st - mz + 1) := by
  ring

/-- At the maximal total spin st = Ms/2 and with mz = ns − Ms/2, the expression st(st + 1) − mz(mz − 1) equals ns(Ms − ns + 1), which is Ms times the condensate bound. -/
theorem uniform_mode_expression_at_maximal_spin_matches_bound (ns Ms : ℝ) (hns : 0 < ns) (hMs : 0 < Ms) :
    Ms / 2 * (Ms / 2 + 1) - (ns - Ms / 2) * (ns - Ms / 2 - 1) = ns * (Ms - ns + 1) := by
  ring

end AlgebraicStepsInTheBoundOn
